import Mathlib

/-!
# Peak field at the pillar ends of a superjunction

Fully depleted n and p pillars alternate side by side between two planar equipotential electrodes, with uniform permittivity. The coordinate y runs along the pillars from the positive electrode (y = 0) to the negative one (y = H). The pillar charge is a sum of sine waves across the pillars; for the wave of wavenumber k, the potential depends on y through the factor (1 − cosh(k(y − H/2))/cosh(kH/2))/k². Unequal doping leaves a mean charge density; r is this density divided by the permittivity.

For long, equally doped pillars, the peak field at the electrodes is g = vv/ll + na·wb. Here vv is the voltage, ll the pillar length, na the doping density times the elementary charge divided by the permittivity, and wb the pillar width times 4/π² times Catalan's constant. The share of na·wb in g is sg.
-/

open Real

namespace PeakFieldAtThePillarEnds

/-- The y-dependent factor of the potential of one charge wave vanishes at the negative electrode, y = H. -/
theorem wave_potential_factor_zero_at_negative_electrode (k H : ℝ) (hk : 0 < k) (hH : 0 < H) :
    (1 - cosh (k * (H - H / 2)) / cosh (k * H / 2)) / k ^ 2 = 0 := by
  field_simp
  ring

/-- At the negative electrode, the negative y-derivative of the potential factor of one charge wave is tanh(kH/2)/k. -/
theorem wave_field_factor_at_negative_electrode (k H : ℝ) (hk : 0 < k) (hH : 0 < H) :
    -deriv (fun y ↦ (1 - cosh (k * (y - H / 2)) / cosh (k * H / 2)) / k ^ 2) H = tanh (k * H / 2) / k := by
  have hder : HasDerivAt (fun y ↦ (1 - cosh (k * (y - H / 2)) / cosh (k * H / 2)) / k ^ 2) _ H :=
    (((((hasDerivAt_id' _).sub_const (H / 2)).const_mul k).cosh.div_const (cosh (k * H / 2))).const_sub 1).div_const (k ^ 2)
  rw [hder.deriv]
  simp only [Real.sinh_eq, Real.cosh_eq, Real.tanh_eq_sinh_div_cosh]
  field_simp
  ring

/-- The potential r·y·(H − y)/2 of the mean charge gives the field component r·(y − H/2) along the pillars. -/
theorem field_of_mean_charge_from_potential (y H r : ℝ) (hy : 0 < y) (hH : 0 < H) (hr : 0 < r) :
    -deriv (fun y ↦ r * y * (H - y) / 2) y = r * (y - H / 2) := by
  have hder : HasDerivAt (fun y ↦ r * y * (H - y) / 2) _ y :=
    (((hasDerivAt_id' _).const_mul r).fun_mul ((hasDerivAt_id' _).const_sub H)).div_const 2
  rw [hder.deriv]
  ring

/-- The relative change of the peak field per relative change of the voltage is 1 − sg, in the limit of small changes. -/
theorem relative_sensitivity_of_peak_field_to_voltage (vv ll na wb g sg : ℝ) (hvv : 0 < vv) (hll : 0 < ll) (hna : 0 < na) (hwb : 0 < wb)
    (eg : g = vv / ll + na * wb) (esg : sg = na * wb / g) :
    vv * deriv (fun vv ↦ vv / ll + na * wb) vv / g = 1 - sg := by
  subst esg eg
  have hder : HasDerivAt (fun vv ↦ vv / ll + na * wb) _ vv :=
    ((hasDerivAt_id' _).div_const ll).add_const (na * wb)
  rw [hder.deriv]
  field_simp
  ring

/-- The relative change of the peak field per relative change of the pillar length is −(1 − sg), in the limit of small changes. -/
theorem relative_sensitivity_of_peak_field_to_length (vv ll na wb g sg : ℝ) (hvv : 0 < vv) (hll : 0 < ll) (hna : 0 < na) (hwb : 0 < wb)
    (eg : g = vv / ll + na * wb) (esg : sg = na * wb / g) :
    ll * deriv (fun ll ↦ vv / ll + na * wb) ll / g = -(1 - sg) := by
  subst esg eg
  have hder : HasDerivAt (fun ll ↦ vv / ll + na * wb) _ ll :=
    ((hasDerivAt_const _ vv).fun_div (hasDerivAt_id' _) (by positivity)).add_const (na * wb)
  rw [hder.deriv]
  field_simp
  ring

/-- The relative change of the peak field per relative change of the doping common to both pillar types is sg, in the limit of small changes. -/
theorem relative_sensitivity_of_peak_field_to_common_doping (vv ll na wb g sg : ℝ) (hvv : 0 < vv) (hll : 0 < ll) (hna : 0 < na) (hwb : 0 < wb)
    (eg : g = vv / ll + na * wb) (esg : sg = na * wb / g) :
    na * deriv (fun na ↦ vv / ll + na * wb) na / g = sg := by
  subst esg eg
  have hder : HasDerivAt (fun na ↦ vv / ll + na * wb) _ na :=
    ((hasDerivAt_id' _).mul_const wb).const_add (vv / ll)
  rw [hder.deriv]
  ring

/-- The relative change of the peak field per relative change of the pillar width is sg, in the limit of small changes. -/
theorem relative_sensitivity_of_peak_field_to_width (vv ll na wb g sg : ℝ) (hvv : 0 < vv) (hll : 0 < ll) (hna : 0 < na) (hwb : 0 < wb)
    (eg : g = vv / ll + na * wb) (esg : sg = na * wb / g) :
    wb * deriv (fun wb ↦ vv / ll + na * wb) wb / g = sg := by
  subst esg eg
  have hder : HasDerivAt (fun wb ↦ vv / ll + na * wb) _ wb :=
    ((hasDerivAt_id' _).const_mul na).const_add (vv / ll)
  rw [hder.deriv]
  ring

end PeakFieldAtThePillarEnds
